import Mathlib

/-!
# Spin injection from a ferromagnet through a tunnel barrier into silicon

Current crosses from a ferromagnet through a spin-conserving barrier into silicon (depth z), both semi-infinite, in the linear, one-dimensional two-current model. Majority/minority channels have resistivities 2ρF(1∓bb) in the ferromagnet and 2ρN in silicon, and barrier resistances 2rb(1∓gg); the asymmetries bb, gg are taken positive. The spin resistances are rF = ρF·LF and rN = ρN·LNs, with spin diffusion lengths LF (ferromagnet) and LNs (silicon). jNp, jNm are the majority and minority fractions of the current in silicon; the injection efficiency Pf is the current polarisation at the barrier. Rf is the junction resistance–area product, excluding bulk ohmic parts; R0f (R0s when rF = 0) is its value when dephasing removes silicon's spin accumulation and changes nothing else (rN → 0). The spin signal is Sf = Rf − R0f. mm and aa are slope and intercept of 1/Sf against 1/R0f; the gain kk multiplies every signal.
-/

open Real

namespace SpinInjectionFromAFerromagnetThrough

/-- Take the channel potentials in the silicon, per unit total current density, to be −ρN·z ± rN·P·exp(−z/LNs), with ρN = rN/LNs and P = (bb·rF + gg·rb)/(rF + rb + rN). The two current fractions that Ohm's law gives from them add up to 1 at every z. -/
theorem channel_currents_in_silicon_sum_to_total (z rF rb rN LNs bb gg jNm jNp : ℝ) (hrF : 0 < rF) (hrb : 0 < rb) (hrN : 0 < rN)
    (hLNs : 0 < LNs) (hbb : 0 < bb) (hgg : 0 < gg)
    (ejNm : jNm = (-deriv (fun z ↦ (-rN) / LNs * z - rN * ((bb * rF + gg * rb) / (rF + rb + rN)) * exp ((-z) / LNs)) z) / (2 * rN / LNs))
    (ejNp : jNp = (-deriv (fun z ↦ (-rN) / LNs * z + rN * ((bb * rF + gg * rb) / (rF + rb + rN)) * exp ((-z) / LNs)) z) / (2 * rN / LNs)) :
    jNp + jNm = 1 := by
  subst ejNp ejNm
  have hder1 : HasDerivAt (fun z ↦ (-rN) / LNs * z + rN * ((bb * rF + gg * rb) / (rF + rb + rN)) * exp ((-z) / LNs)) _ z :=
    ((hasDerivAt_id' _).const_mul ((-rN) / LNs)).fun_add (((hasDerivAt_id' _).fun_neg.div_const LNs).exp.const_mul (rN * ((bb * rF + gg * rb) / (rF + rb + rN))))
  have hder2 : HasDerivAt (fun z ↦ (-rN) / LNs * z - rN * ((bb * rF + gg * rb) / (rF + rb + rN)) * exp ((-z) / LNs)) _ z :=
    ((hasDerivAt_id' _).const_mul ((-rN) / LNs)).fun_sub (((hasDerivAt_id' _).fun_neg.div_const LNs).exp.const_mul (rN * ((bb * rF + gg * rb) / (rF + rb + rN))))
  rw [hder1.deriv, hder2.deriv]
  field_simp
  ring

/-- With the injection efficiency Pf = (bb·rF + gg·rb)/(rF + rb + rN), the barrier term rb(1 − gg·Pf) and the ferromagnet term bb·rF(bb − Pf) add up to the junction resistance rb + bb²·rF − (bb·rF + gg·rb)²/(rF + rb + rN). -/
theorem junction_resistance_closed_form (rF rb rN bb gg Pf Rf : ℝ) (hrF : 0 < rF) (hrb : 0 < rb) (hrN : 0 < rN) (hbb : 0 < bb)
    (hgg : 0 < gg) (ePf : Pf = (bb * rF + gg * rb) / (rF + rb + rN))
    (eRf : Rf = rb + bb ^ 2 * rF - (bb * rF + gg * rb) ^ 2 / (rF + rb + rN)) :
    rb * (1 - gg * Pf) + bb * rF * (bb - Pf) = Rf := by
  subst eRf ePf
  ring

/-- At rN = 0, the dephased state, the junction resistance equals (1 − gg²)rb + rF·rb(bb − gg)²/(rF + rb). -/
theorem dephased_resistance_closed_form (rF rb bb gg R0f : ℝ) (hrF : 0 < rF) (hrb : 0 < rb) (hbb : 0 < bb) (hgg : 0 < gg)
    (hne : rF + rb + 0 ≠ 0)
    (eR0f : R0f = (1 - gg ^ 2) * rb + rF * rb * (bb - gg) ^ 2 / (rF + rb)) :
    rb + bb ^ 2 * rF - (bb * rF + gg * rb) ^ 2 / (rF + rb + 0) = R0f := by
  subst eR0f
  field_simp
  ring

/-- The junction resistance minus its value at rN = 0 equals the spin signal (bb·rF + gg·rb)²·rN/((rF + rb)(rF + rb + rN)). -/
theorem spin_signal_closed_form (rF rb rN bb gg Rf Sf : ℝ) (hrF : 0 < rF) (hrb : 0 < rb) (hrN : 0 < rN) (hbb : 0 < bb)
    (hgg : 0 < gg) (hne : rF + rb + 0 ≠ 0)
    (eRf : Rf = rb + bb ^ 2 * rF - (bb * rF + gg * rb) ^ 2 / (rF + rb + rN))
    (eSf : Sf = (bb * rF + gg * rb) ^ 2 * rN / ((rF + rb) * (rF + rb + rN))) :
    Rf - (rb + bb ^ 2 * rF - (bb * rF + gg * rb) ^ 2 / (rF + rb + 0)) = Sf := by
  subst eSf eRf
  field_simp
  ring

/-- For rF = 0, the reciprocal of the spin signal lies on a straight line in the reciprocal of the nonzero dephased resistance, with intercept 1/(gg²·rN) and slope (1 − gg²)/gg². -/
theorem inverse_signal_linear_in_inverse_dephased_resistance (rb rN bb gg : ℝ) (hrb : 0 < rb) (hrN : 0 < rN) (hbb : 0 < bb) (hgg : 0 < gg)
    (hne : (bb * 0 + gg * rb) ^ 2 * rN / ((0 + rb) * (0 + rb + rN)) ≠ 0)
    (hne1 : (0 + rb) * (0 + rb + rN) ≠ 0)
    (hne2 : gg ^ 2 * ((1 - gg ^ 2) * rb + 0 * rb * (bb - gg) ^ 2 / (0 + rb)) ≠ 0)
    (hne3 : 0 + rb ≠ 0) :
    1 / ((bb * 0 + gg * rb) ^ 2 * rN / ((0 + rb) * (0 + rb + rN))) = 1 / (gg ^ 2 * rN) + (1 - gg ^ 2) / (gg ^ 2 * ((1 - gg ^ 2) * rb + 0 * rb * (bb - gg) ^ 2 / (0 + rb))) := by
  grind

/-- The barrier asymmetry inferred from the gain-scaled slope mm/kk is 1/√(1 + mm/kk). Its logarithmic derivative with respect to kk at kk = 1 is (1 − 1/(1 + mm))/2. -/
theorem gain_sensitivity_of_inferred_barrier_asymmetry (mm : ℝ) (hmm : 0 < mm) :
    deriv (fun kk ↦ log (1 / √(1 + mm / kk))) 1 = (1 - 1 / (1 + mm)) / 2 := by
  have hder : HasDerivAt (fun kk ↦ log (1 / √(1 + mm / kk))) _ 1 :=
    ((hasDerivAt_const _ 1).fun_div ((((hasDerivAt_const _ mm).fun_div (hasDerivAt_id' _) (by positivity)).const_add 1).sqrt (by positivity)) (by positivity)).log (by positivity)
  rw [hder.deriv]
  field_simp
  rw [Real.sq_sqrt (by positivity)]
  ring

/-- The silicon spin resistance inferred from the gain-scaled slope and intercept is (1 + mm/kk)/(aa/kk). Its logarithmic derivative with respect to kk at kk = 1 is 1/(1 + mm), the square of the inferred barrier asymmetry. -/
theorem gain_sensitivity_of_inferred_silicon_spin_resistance (aa mm : ℝ) (haa : 0 < aa) (hmm : 0 < mm) :
    deriv (fun kk ↦ log ((1 + mm / kk) / (aa / kk))) 1 = 1 / (1 + mm) := by
  have hder : HasDerivAt (fun kk ↦ log ((1 + mm / kk) / (aa / kk))) _ 1 :=
    ((((hasDerivAt_const _ mm).fun_div (hasDerivAt_id' _) (by positivity)).const_add 1).fun_div ((hasDerivAt_const _ aa).fun_div (hasDerivAt_id' _) (by positivity)) (by positivity)).log (by positivity)
  rw [hder.deriv]
  field_simp
  ring

/-- For rF = 0 and rb = R0s/(1 − gg²), the injection efficiency equals gg·R0s/(R0s + (1 − gg²)rN). -/
theorem injection_efficiency_from_dephased_resistance (rN R0s bb gg : ℝ) (hrN : 0 < rN) (hR0s : 0 < R0s) (hbb : 0 < bb) (hgg : 0 < gg)
    (hne : 0 + R0s / (1 - gg ^ 2) + rN ≠ 0) (hne1 : 1 - gg ^ 2 ≠ 0)
    (hne2 : R0s + (1 - gg ^ 2) * rN ≠ 0) :
    (bb * 0 + gg * (R0s / (1 - gg ^ 2))) / (0 + R0s / (1 - gg ^ 2) + rN) = gg * R0s / (R0s + (1 - gg ^ 2) * rN) := by
  grind

/-- At rF = 0, the derivative of the spin signal with respect to rF, divided by the signal, is (2·bb/gg − 1)/rb − 1/(rb + rN). -/
theorem signal_sensitivity_to_ferromagnet_spin_resistance (rb rN bb gg : ℝ) (hrb : 0 < rb) (hrN : 0 < rN) (hbb : 0 < bb) (hgg : 0 < gg)
    (hne : (bb * 0 + gg * rb) ^ 2 * rN / ((0 + rb) * (0 + rb + rN)) ≠ 0)
    (hne1 : (0 + rb) * (0 + rb + rN) ≠ 0) :
    deriv (fun rF ↦ (bb * rF + gg * rb) ^ 2 * rN / ((rF + rb) * (rF + rb + rN))) 0 / ((bb * 0 + gg * rb) ^ 2 * rN / ((0 + rb) * (0 + rb + rN))) = (2 * bb / gg - 1) / rb - 1 / (rb + rN) := by
  have hder : HasDerivAt (fun rF ↦ (bb * rF + gg * rb) ^ 2 * rN / ((rF + rb) * (rF + rb + rN))) _ 0 :=
    (((((hasDerivAt_id' _).const_mul bb).add_const (gg * rb)).fun_pow 2).mul_const rN).fun_div (((hasDerivAt_id' _).add_const rb).fun_mul (((hasDerivAt_id' _).add_const rb).add_const rN)) (by positivity)
  rw [hder.deriv]
  field_simp
  ring

end SpinInjectionFromAFerromagnetThrough
